import Mathlib

/-!
# Silicon deposition and etching in equilibrium with SiCl₄ and hydrogen

A vessel of fixed volume and temperature holds solid silicon, hydrogen at fixed partial pressure hq, and a feed of SiX₄ (X = Cl). The ideal gases SiX₄, SiX₂, HX and H₂ reach equilibrium with the solid; q4, q2, yy are the partial pressures of SiX₄, SiX₂, HX. The equilibrium constants are k2 = q2²/q4 for Si + SiX₄ ⇌ 2SiX₂ and k3 = yy²/(q2·hq) for SiX₂ + H₂ ⇌ Si + 2HX. Amounts n are expressed as pressures nRT/V. Halogen conservation gives the feed p₀ = q4 + q2/2 + yy/4; silicon conservation gives the deposit D = p₀ − q4 − q2, negative for etching. The ratio sq = 2·yy/(hq·k3) compares the HX pressure with its value at the crossover from deposition to etching. Aq = hq·k3/32 is the largest deposit, and Cq = hq²·k3²/(16·k2) is the SiX₄ pressure at the crossover.
-/

open Real

namespace SiliconDepositionAndEtchingInEquilibrium

/-- The product k2·k3², written in partial pressures, equals yy⁴/(q4·hq²), the mass-action expression for SiX₄ + 2H₂ ⇌ Si + 4HX. -/
theorem overall_constant_eq_k2_mul_k3_sq (hq yy q2 q4 : ℝ) (hhq : 0 < hq) (hyy : 0 < yy) (hq2 : 0 < q2) (hq4 : 0 < q4) :
    q2 ^ 2 / q4 * (yy ^ 2 / (q2 * hq)) ^ 2 = yy ^ 4 / (q4 * hq ^ 2) := by
  field_simp

/-- Eliminating the feed between the halogen and silicon balances gives the deposit as yy/4 − q2/2. -/
theorem deposit_from_atom_balances (yy q2 q4 : ℝ) (hyy : 0 < yy) (hq2 : 0 < q2) (hq4 : 0 < q4) :
    (4 * q4 + 2 * q2 + yy) / 4 - q4 - q2 = yy / 4 - q2 / 2 := by
  ring

/-- At the HX pressure yy = sq·hq·k3/2, the mass-action SiX₂ pressure yy²/(hq·k3) equals 8·Aq·sq². -/
theorem dihalide_pressure_quadratic_in_hx_ratio (sq hq k3 : ℝ) (hsq : 0 < sq) (hhq : 0 < hq) (hk3 : 0 < k3) :
    (sq * hq * k3 / 2) ^ 2 / (hq * k3) = 8 * (hq * k3 / 32) * sq ^ 2 := by
  field_simp
  ring

/-- At the HX pressure yy = sq·hq·k3/2, with q2 = yy²/(hq·k3), the mass-action SiX₄ pressure q2²/k2 equals Cq·sq⁴. -/
theorem tetrahalide_pressure_quartic_in_hx_ratio (sq hq k2 k3 : ℝ) (hsq : 0 < sq) (hhq : 0 < hq) (hk2 : 0 < k2) (hk3 : 0 < k3) :
    ((sq * hq * k3 / 2) ^ 2 / (hq * k3)) ^ 2 / k2 = hq ^ 2 * k3 ^ 2 / (16 * k2) * sq ^ 4 := by
  field_simp
  ring

/-- At the HX pressure yy = sq·hq·k3/2, the deposit yy/4 − yy²/(2·hq·k3) equals 4·Aq·sq·(1 − sq). -/
theorem deposit_parabolic_in_hx_ratio (sq hq k3 : ℝ) (hsq : 0 < sq) (hhq : 0 < hq) (hk3 : 0 < k3) :
    sq * hq * k3 / 2 / 4 - (sq * hq * k3 / 2) ^ 2 / (2 * hq * k3) = 4 * (hq * k3 / 32) * sq * (1 - sq) := by
  field_simp
  ring

/-- When the HX pressure is hq·k3/4, half its crossover value, the deposit equals hq·k3/32. -/
theorem deposit_at_half_crossover_hx_pressure (hq k3 : ℝ) (hhq : 0 < hq) (hk3 : 0 < k3) :
    hq * k3 / 4 / 4 - (hq * k3 / 4) ^ 2 / (2 * hq * k3) = hq * k3 / 32 := by
  field_simp
  ring

/-- With q4 = Cq·sq⁴, q2 = 8·Aq·sq² and yy = 16·Aq·sq, the halogen balance gives the feed as Cq·sq⁴ + 4·Aq·sq·(1 + sq). -/
theorem feed_in_terms_of_hx_ratio (sq Aq Cq : ℝ) (hsq : 0 < sq) (hAq : 0 < Aq) (hCq : 0 < Cq) :
    Cq * sq ^ 4 + 8 * Aq * sq ^ 2 / 2 + 16 * Aq * sq / 4 = Cq * sq ^ 4 + 4 * Aq * sq * (1 + sq) := by
  ring

/-- At sq = 1/2, where the HX pressure is half its crossover value, the feed equals Cq/16 + 3·Aq. -/
theorem feed_at_half_crossover_hx_pressure (Aq Cq : ℝ) (hAq : 0 < Aq) (hCq : 0 < Cq) :
    Cq * (1 / 2) ^ 4 + 4 * Aq * (1 / 2) * (1 + 1 / 2) = Cq / 16 + 3 * Aq := by
  ring

/-- At the crossover, sq = 1, the feed equals Cq + 8·Aq. -/
theorem feed_at_crossover (Aq Cq : ℝ) (hAq : 0 < Aq) (hCq : 0 < Cq) :
    Cq * 1 ^ 4 + 4 * Aq * 1 * (1 + 1) = Cq + 8 * Aq := by
  ring

/-- Half the HX pressure 16·Aq·sq, minus twice the deposit 4·Aq·sq·(1 − sq), equals the SiX₂ pressure 8·Aq·sq². -/
theorem dihalide_pressure_from_hx_and_deposit (sq Aq : ℝ) (hsq : 0 < sq) (hAq : 0 < Aq) :
    16 * Aq * sq / 2 - 2 * 4 * Aq * sq * (1 - sq) = 8 * Aq * sq ^ 2 := by
  ring

/-- The feed plus the deposit minus half the HX pressure, each written in terms of sq, equals the SiX₄ pressure Cq·sq⁴. -/
theorem tetrahalide_pressure_from_feed_deposit_and_hx (sq Aq Cq : ℝ) (hsq : 0 < sq) (hAq : 0 < Aq) (hCq : 0 < Cq) :
    Cq * sq ^ 4 + 4 * Aq * sq * (1 + sq) + 4 * Aq * sq * (1 - sq) - 16 * Aq * sq / 2 = Cq * sq ^ 4 := by
  ring

/-- With Aq = hq·k3/32 and Cq = hq²·k3²/(16·k2), the combination 64·Aq²/Cq equals the equilibrium constant k2. -/
theorem k2_from_largest_deposit_and_crossover_pressure (hq k2 k3 : ℝ) (hhq : 0 < hq) (hk2 : 0 < k2) (hk3 : 0 < k3) :
    64 * (hq * k3 / 32) ^ 2 / (hq ^ 2 * k3 ^ 2 / (16 * k2)) = k2 := by
  field_simp
  ring

end SiliconDepositionAndEtchingInEquilibrium
